import Mathlib

/-!
# Thermal stress in a free wafer with a parabolic temperature profile

A thin, flat disc of radius b is hotter at its rim than at its centre. Its temperature exceeds the centre temperature by dq·r²/b² at distance r from the centre, so dq is the rim temperature minus the centre temperature. The disc is free of outside forces, linearly elastic and isotropic in its plane, in plane stress, and stress-free when uniformly at its centre temperature. Y is Young's modulus, nu Poisson's ratio and al the linear thermal expansion coefficient, all uniform over the disc. With tension positive, the radial stress is sr = al·Y·dq/4·(1 − r²/b²) and the hoop stress is st = al·Y·dq/4·(1 − 3r²/b²).
-/

open Real

namespace ThermalStressInAFreeWafer

/-- The radial stress given by the parabolic-profile formula is zero at the rim. -/
theorem radial_stress_at_rim_eq_zero (b Y al dq : ℝ) (hb : 0 < b) (hY : 0 < Y) (hal : 0 < al) (hdq : 0 < dq) :
    al * Y * dq / 4 * (1 - b ^ 2 / b ^ 2) = 0 := by
  field_simp
  ring

/-- At the rim, the hoop stress formula gives a compression of magnitude al·Y·dq/2. -/
theorem hoop_stress_at_rim (b Y al dq : ℝ) (hb : 0 < b) (hY : 0 < Y) (hal : 0 < al) (hdq : 0 < dq) :
    al * Y * dq / 4 * (1 - 3 * b ^ 2 / b ^ 2) = (-al) * Y * dq / 2 := by
  field_simp
  ring

/-- At the rim, the elastic hoop strain from Hooke's law and the free thermal expansion add up to al·dq/2. -/
theorem hoop_strain_at_rim (b Y al dq nu : ℝ) (hb : 0 < b) (hY : 0 < Y) (hal : 0 < al) (hdq : 0 < dq) (hnu : 0 < nu) :
    (al * Y * dq / 4 * (1 - 3 * b ^ 2 / b ^ 2) - nu * (al * Y * dq / 4 * (1 - b ^ 2 / b ^ 2))) / Y + al * (dq * b ^ 2 / b ^ 2) = al * dq / 2 := by
  field_simp
  ring

/-- For the given stress profiles, the radial stress minus the hoop stress at distance r from the centre is al·Y·dq·r²/(2b²). -/
theorem radial_stress_sub_hoop_stress (r b Y al dq sr st : ℝ) (hr : 0 < r) (hb : 0 < b) (hY : 0 < Y) (hal : 0 < al)
    (hdq : 0 < dq) (esr : sr = al * Y * dq / 4 * (1 - r ^ 2 / b ^ 2))
    (est : st = al * Y * dq / 4 * (1 - 3 * r ^ 2 / b ^ 2)) :
    sr - st = al * Y * dq * r ^ 2 / (2 * b ^ 2) := by
  subst est esr
  ring

end ThermalStressInAFreeWafer
